import Mathlib

/-!
# Reflectance fringes of a transparent amorphous layer on a crystal

A monochromatic plane wave of vacuum wavelength λ reflects from a transparent amorphous layer (index n, thickness L) on a crystal. The media are homogeneous and isotropic, with flat, parallel, abrupt boundaries; no light returns from the back.

Here sa is the real amplitude reflection coefficient of the ambient–layer boundary, and sb is the modulus of that of the layer–crystal interface. The theorems treat the case where both are positive. The phase is ph = 4πnL·cos θA/λ + φ₀, where θA is the angle to the normal inside the layer and φ₀ the phase of the layer–crystal coefficient.

The reflectance, including multiple reflections, is taken as given: Rs = (sa² + sb² + 2·sa·sb·cos ph)/Gs, with Gs = 1 + sa²·sb² + 2·sa·sb·cos ph.
-/

open Real

namespace ReflectanceFringesOfATransparentAmorphous

/-- For positive sa and sb and nonzero Gs, the fraction of light that is not reflected, 1 − Rs, equals (1 − sa²)(1 − sb²)/Gs. -/
theorem one_sub_reflectance_factorizes (sa sb ph Gs Rs : ℝ) (hsa : 0 < sa) (hsb : 0 < sb) (hne : Gs ≠ 0)
    (eGs : Gs = 1 + sa ^ 2 * sb ^ 2 + 2 * sa * sb * cos ph)
    (eRs : Rs = (sa ^ 2 + sb ^ 2 + 2 * sa * sb * cos ph) / Gs) :
    1 - Rs = (1 - sa ^ 2) * (1 - sb ^ 2) / Gs := by
  subst eRs eGs
  grind

/-- For positive sa and sb and nonzero Gs, the derivative of the reflectance with respect to the phase ph, at fixed sa and sb, is −2·sa·sb·(1 − sa²)(1 − sb²)·sin ph/Gs². -/
theorem deriv_reflectance_wrt_phase (sa sb ph Gs : ℝ) (hsa : 0 < sa) (hsb : 0 < sb)
    (hne : 1 + sa ^ 2 * sb ^ 2 + 2 * sa * sb * cos ph ≠ 0) (hne1 : Gs ^ 2 ≠ 0)
    (eGs : Gs = 1 + sa ^ 2 * sb ^ 2 + 2 * sa * sb * cos ph) :
    deriv (fun ph ↦ (sa ^ 2 + sb ^ 2 + 2 * sa * sb * cos ph) / (1 + sa ^ 2 * sb ^ 2 + 2 * sa * sb * cos ph)) ph = (-2) * sa * sb * (1 - sa ^ 2) * (1 - sb ^ 2) * sin ph / Gs ^ 2 := by
  subst eGs
  have hder : HasDerivAt (fun ph ↦ (sa ^ 2 + sb ^ 2 + 2 * sa * sb * cos ph) / (1 + sa ^ 2 * sb ^ 2 + 2 * sa * sb * cos ph)) _ ph :=
    (((hasDerivAt_id' _).cos.const_mul (2 * sa * sb)).const_add (sa ^ 2 + sb ^ 2)).fun_div (((hasDerivAt_id' _).cos.const_mul (2 * sa * sb)).const_add (1 + sa ^ 2 * sb ^ 2)) hne
  rw [hder.deriv]
  ring

end ReflectanceFringesOfATransparentAmorphous
